import Mathlib

/-!
# Variance of activation energies for parallel self-diffusion mechanisms

Self-diffusion in a crystal runs by vacancies (V), interstitials (I) and direct exchange (X). The mechanisms are uncorrelated, so D = Σ D_i, with D_i = A_i exp(−Q_i/kT) and constant A_i > 0 and Q_i. With weights D_i/D, the mean of the activation energies Q_i is the apparent activation energy, and their variance is the second derivative of ln D with respect to 1/kT. The theorems are algebraic identities for this variance.

The symbols q1, q2 and q3 are the activation energies Q_V, Q_I and Q_X, and dl = Q_I − Q_V. The interstitial share within the vacancy–interstitial pair is p = D_I/(D_V + D_I), and wx = D_X/D is the share of exchange in the total. Without exchange, the weights of V and I are 1 − p and p. With exchange, those of V, I and X are (1 − wx)(1 − p), (1 − wx)p and wx.
-/

open Real

namespace VarianceOfActivationEnergiesForParallel

/-- With the vacancy energy p·dl below the mean and the interstitial energy (1 − p)·dl above it, the weighted variance of the two activation energies is p(1 − p)·dl², the product of the weights times the squared energy difference. -/
theorem two_mechanism_variance (dl p : ℝ) (hdl : 0 < dl) (hp : 0 < p) :
    (1 - p) * (p * dl) ^ 2 + p * ((1 - p) * dl) ^ 2 = p * (1 - p) * dl ^ 2 := by
  ring

/-- With exchange included, the weighted variance of the activation energies (mean square minus squared mean) is 1 − wx times the variance of the vacancy–interstitial pair, plus wx(1 − wx) times the squared difference between the exchange energy and the pair's mean energy. -/
theorem three_mechanism_variance_from_pair_mean_and_variance (q1 q2 q3 p wx : ℝ) (hq1 : 0 < q1) (hq2 : 0 < q2) (hq3 : 0 < q3) (hp : 0 < p)
    (hwx : 0 < wx) :
    (1 - wx) * ((1 - p) * q1 ^ 2 + p * q2 ^ 2) + wx * q3 ^ 2 - ((1 - wx) * ((1 - p) * q1 + p * q2) + wx * q3) ^ 2 = (1 - wx) * p * (1 - p) * (q2 - q1) ^ 2 + wx * (1 - wx) * (q3 - (1 - p) * q1 - p * q2) ^ 2 := by
  ring

/-- Let Q be the weighted mean of the vacancy, interstitial and exchange activation energies. Their weighted variance equals (q2 − Q)(Q − q1) minus the exchange term wx(q2 − q3)(q3 − q1). -/
theorem three_mechanism_variance_as_product_minus_exchange_term (q1 q2 q3 p wx : ℝ) (hq1 : 0 < q1) (hq2 : 0 < q2) (hq3 : 0 < q3) (hp : 0 < p)
    (hwx : 0 < wx) :
    (1 - wx) * ((1 - p) * q1 ^ 2 + p * q2 ^ 2) + wx * q3 ^ 2 - ((1 - wx) * ((1 - p) * q1 + p * q2) + wx * q3) ^ 2 = (q2 - (1 - wx) * ((1 - p) * q1 + p * q2) - wx * q3) * ((1 - wx) * ((1 - p) * q1 + p * q2) + wx * q3 - q1) - wx * (q2 - q3) * (q3 - q1) := by
  ring

end VarianceOfActivationEnergiesForParallel
